import Mathlib

/-!
# Flow and dissipation gradient in a Stokes–Brinkman slot

A liquid of viscosity μ flows through a slot of length L and width B, with walls at y = ±h and uniform drag coefficient a > 0. The flow is steady, fully developed and uniform across the width. Under a pressure drop Δp, the velocity obeys −μu″ + au = Δp/L, with u(±h) = 0.

In the theorems, xi = y/h and s = h√(a/μ) > 0. Us is the velocity in units of h²Δp/(μL). phis is φ(s) = (s − tanh s)/s³, which gives the conductance (flow rate per pressure drop) as 2Bh³φ(s)/(μL). psis is ψ(s) = −φ′(s)/s. For parallel slots sharing Δp at fixed total flow rate, the derivative of the dissipation with respect to one slot's a is Bh⁵(Δp)²ψ(s)/(μ²L). The closed forms of Us, phis and psis are taken as premises.
-/

open Real

namespace FlowAndDissipationGradientInA

/-- The derivative of (xi − sinh(s·xi)/(s cosh s))/s² with respect to xi is the dimensionless velocity profile Us = (1 − cosh(s·xi)/cosh s)/s². -/
theorem velocity_profile_antiderivative (xi s Us : ℝ) (hs : 0 < s) (eUs : Us = (1 - cosh (s * xi) / cosh s) / s ^ 2) :
    deriv (fun xi ↦ (xi - sinh (s * xi) / (s * cosh s)) / s ^ 2) xi = Us := by
  subst eUs
  have hder : HasDerivAt (fun xi ↦ (xi - sinh (s * xi) / (s * cosh s)) / s ^ 2) _ xi :=
    ((hasDerivAt_id' _).fun_sub (((hasDerivAt_id' _).const_mul s).sinh.div_const (s * cosh s))).div_const (s ^ 2)
  rw [hder.deriv]
  field_simp

/-- The antiderivative of the velocity profile at the wall xi = 1, minus its value at the wall xi = −1, equals 2φ(s), twice the conductance factor. -/
theorem antiderivative_difference_across_gap_eq_two_phi (s phis : ℝ) (hs : 0 < s) (ephis : phis = (s - tanh s) / s ^ 3) :
    (1 - sinh (s * 1) / (s * cosh s)) / s ^ 2 - ((-1) - sinh (s * (-1)) / (s * cosh s)) / s ^ 2 = 2 * phis := by
  subst ephis
  simp only [Real.sinh_eq, Real.cosh_eq, Real.tanh_eq_sinh_div_cosh]
  field_simp
  ring

/-- The expression (3 − 3 tanh s/s − tanh² s)/s⁴, taken as the closed form of the integral of Us² across the gap, equals the dissipation gradient factor ψ(s) = (3s − 3 tanh s − s tanh² s)/s⁵. -/
theorem squared_velocity_closed_form_eq_psi (s psis : ℝ) (hs : 0 < s)
    (epsis : psis = (3 * s - 3 * tanh s - s * (tanh s) ^ 2) / s ^ 5) :
    (3 - 3 * tanh s / s - (tanh s) ^ 2) / s ^ 4 = psis := by
  subst epsis
  field_simp

end FlowAndDissipationGradientInA
